import Mathlib

/-!
# MOSFET drain slew on the Miller plateau

A MOSFET switches a constant inductive load current, clamped by an ideal diode. Stray inductances and capacitive currents at the drain node are omitted, so in saturation the gate-source voltage stays at the plateau value vp. The driver applies the voltage vd through the total gate resistance rg; current into the gate counts as positive. The gate-source and gate-drain capacitances cgs and cgd are constant. tau is time, and v0 is the drain-source voltage at tau = 0.

va and vo are the driver's on and off voltages. At turn-off the drain slew has magnitude (vp − vo)/(rg·cgd); wrongly reusing the turn-on gate current gives (va − vp)/(rg·cgd). The ratio of the correct to the wrong slew is r = (vp − vo)/(va − vp).
-/

open Real

namespace MosfetDrainSlewOnTheMiller

/-- With the gate-source voltage constant at vp and the drain-source voltage following the ramp v0 − (vd − vp)·tau/(rg·cgd), the current into cgs (zero) plus the current into cgd equals the resistor current (vd − vp)/rg. All quantities, including the driver voltage vd, are assumed positive. -/
theorem linear_drain_ramp_satisfies_gate_current_balance (tau rg cgs cgd vp vd v0 : ℝ) (htau : 0 < tau) (hrg : 0 < rg) (hcgs : 0 < cgs)
    (hcgd : 0 < cgd) (hvp : 0 < vp) (hvd : 0 < vd) (hv0 : 0 < v0) :
    cgs * 0 + cgd * deriv (fun tau ↦ vp - (v0 - (vd - vp) * tau / (rg * cgd))) tau = (vd - vp) / rg := by
  have hder : HasDerivAt (fun tau ↦ vp - (v0 - (vd - vp) * tau / (rg * cgd))) _ tau :=
    ((((hasDerivAt_id' _).const_mul (vd - vp)).div_const (rg * cgd)).const_sub v0).const_sub vp
  rw [hder.deriv]
  field_simp
  ring

/-- For positive vp and va with vp ≠ va, the derivative of the slew ratio r = (vp − vo)/(va − vp) with respect to the plateau voltage vp is (va − vo)/(va − vp)². -/
theorem slew_ratio_derivative_wrt_plateau_voltage (vp va vo : ℝ) (hvp : 0 < vp) (hva : 0 < va) (hne : va - vp ≠ 0)
    (hne1 : (va - vp) ^ 2 ≠ 0) :
    deriv (fun vp ↦ (vp - vo) / (va - vp)) vp = (va - vo) / (va - vp) ^ 2 := by
  have hder : HasDerivAt (fun vp ↦ (vp - vo) / (va - vp)) _ vp :=
    ((hasDerivAt_id' _).sub_const vo).fun_div ((hasDerivAt_id' _).const_sub va) hne
  rw [hder.deriv]
  ring

end MosfetDrainSlewOnTheMiller
